import Mathlib

/-!
# Charge trapped between two gate insulators: interface potential and compensating charges

Two flat, uniform insulating layers lie between a semiconductor and a metal gate, layer 1 next to the semiconductor and layer 2 next to the gate. They have thicknesses t1 and t2 and constant absolute permittivities e1 and e2, so their capacitances per area are e1 / t1 and e2 / t2. A uniform sheet of charge Q per area, counted with its sign, is trapped at the interface between the layers, which hold no other charge. The states before and after trapping are static and have the same potential drop across the two layers. The abbreviation den stands for e2 · t1 + e1 · t2. With fields counted positive from layer 1 towards layer 2, trapping changes the field by −Q · t2 / den in layer 1 and by Q · t1 / den in layer 2.
-/

open Real

namespace ChargeTrappedBetweenTwoGateInsulators

/-- The change of the interface potential, written as Q divided by the sum of the two layer capacitances per area, equals Q · t1 · t2 / den. -/
theorem interface_potential_change_from_capacitances (e1 e2 t1 t2 Q den : ℝ) (he1 : 0 < e1) (he2 : 0 < e2) (ht1 : 0 < t1) (ht2 : 0 < t2)
    (eden : den = e2 * t1 + e1 * t2) :
    Q / (e1 / t1 + e2 / t2) = Q * t1 * t2 / den := by
  subst eden
  field_simp
  ring

/-- The change of the semiconductor charge per area, e1 times the field change in layer 1, equals −Q times the share of layer 1 in the sum of the two layer capacitances. -/
theorem semiconductor_charge_change_eq_capacitance_share (e1 e2 t1 t2 Q den : ℝ) (he1 : 0 < e1) (he2 : 0 < e2) (ht1 : 0 < t1) (ht2 : 0 < t2)
    (eden : den = e2 * t1 + e1 * t2) :
    e1 * ((-Q) * t2 / den) = (-Q) * (e1 / t1) / (e1 / t1 + e2 / t2) := by
  subst eden
  field_simp
  ring

/-- The change of the gate charge per area, −e2 times the field change in layer 2, equals −Q times the share of layer 2 in the sum of the two layer capacitances. -/
theorem gate_charge_change_eq_capacitance_share (e1 e2 t1 t2 Q den : ℝ) (he1 : 0 < e1) (he2 : 0 < e2) (ht1 : 0 < t1) (ht2 : 0 < t2)
    (eden : den = e2 * t1 + e1 * t2) :
    (-e2) * (Q * t1 / den) = (-Q) * (e2 / t2) / (e1 / t1 + e2 / t2) := by
  subst eden
  field_simp
  ring

end ChargeTrappedBetweenTwoGateInsulators
